import Mathlib

/-!
# Porogen demixing before gelation in a curing matrix: spinodal conversion and its lead over the gel point

In an incompressible, solvent-free Flory–Huggins mixture, monomers with fs equally reactive groups condense among inert porogen chains at constant temperature and interaction. Bonds form independently and permanently, without rings or volume change. At conversion q (fraction of groups reacted), the weight-average cluster size, in monomers, is 1 + fs·q/(1 − (fs − 1)q), diverging at the gel conversion 1/(fs − 1). The spinodal is reached when this size equals the threshold Ws = 1/z, where z = (1 − v)(2χ − 1/(Nv)). Here v is the porogen volume fraction, N the chain-to-monomer volume ratio and χ the interaction parameter. For 0 < z < 1, curing crosses the spinodal before gelation. Ps is the spinodal conversion, Ds its relative lead over gelation (one minus the ratio of spinodal to gel conversion), and s = 1 − z.
-/

open Real

namespace PorogenDemixingBeforeGelationInA

/-- The weight-average cluster size 1 + fs·q/(1 − (fs − 1)q) equals (1 + q)/(1 − (fs − 1)q). -/
theorem weight_average_cluster_size_as_single_fraction (q fs : ℝ) (hq : 0 < q) (hfs : 0 < fs) (hne : 1 - (fs - 1) * q ≠ 0) :
    1 + fs * q / (1 - (fs - 1) * q) = (1 + q) / (1 - (fs - 1) * q) := by
  grind

/-- At the conversion q = (Ws − 1)/(1 + (fs − 1)Ws), the weight-average cluster size equals the threshold Ws. -/
theorem cluster_size_equals_threshold_at_spinodal_conversion (fs Ws : ℝ) (hfs : 0 < fs) (hWs : 0 < Ws)
    (hne : 1 - (fs - 1) * ((Ws - 1) / (1 + (fs - 1) * Ws)) ≠ 0)
    (hne1 : 1 + (fs - 1) * Ws ≠ 0) :
    (1 + (Ws - 1) / (1 + (fs - 1) * Ws)) / (1 - (fs - 1) * ((Ws - 1) / (1 + (fs - 1) * Ws))) = Ws := by
  grind

/-- With Ws = 1/z, the spinodal conversion (Ws − 1)/(1 + (fs − 1)Ws) equals (1 − z)/(fs − 1 + z). -/
theorem spinodal_conversion_in_terms_of_inverse_threshold (z fs : ℝ) (hz : 0 < z) (hfs : 0 < fs) (hne : 1 + (fs - 1) * (1 / z) ≠ 0)
    (hne1 : fs - 1 + z ≠ 0) :
    (1 / z - 1) / (1 + (fs - 1) * (1 / z)) = (1 - z) / (fs - 1 + z) := by
  grind

/-- For the spinodal conversion Ps = (1 − z)/(fs − 1 + z), the relative lead over gelation, 1 − (fs − 1)Ps, equals Ds = fs·z/(fs − 1 + z). -/
theorem relative_lead_over_gelation (z fs Ds Ps : ℝ) (hz : 0 < z) (hfs : 0 < fs) (hne : fs - 1 + z ≠ 0)
    (eDs : Ds = fs * z / (fs - 1 + z)) (ePs : Ps = (1 - z) / (fs - 1 + z)) :
    1 - (fs - 1) * Ps = Ds := by
  subst ePs eDs
  field_simp
  ring

/-- At fixed functionality, the derivative of the spinodal conversion with respect to z is −fs/(fs − 1 + z)². -/
theorem spinodal_conversion_derivative_in_inverse_threshold (z fs : ℝ) (hz : 0 < z) (hfs : 0 < fs) (hne : fs - 1 + z ≠ 0)
    (hne1 : (fs - 1 + z) ^ 2 ≠ 0) :
    deriv (fun z ↦ (1 - z) / (fs - 1 + z)) z = (-fs) / (fs - 1 + z) ^ 2 := by
  have hder : HasDerivAt (fun z ↦ (1 - z) / (fs - 1 + z)) _ z :=
    ((hasDerivAt_id' _).const_sub 1).fun_div ((hasDerivAt_id' _).const_add (fs - 1)) hne
  rw [hder.deriv]
  ring

/-- At z = 0, the derivative of the relative lead over gelation with respect to z is fs/(fs − 1). -/
theorem lead_slope_at_zero_inverse_threshold (fs : ℝ) (hfs : 0 < fs) (hne : fs - 1 + 0 ≠ 0) (hne1 : fs - 1 ≠ 0) :
    deriv (fun z ↦ fs * z / (fs - 1 + z)) 0 = fs / (fs - 1) := by
  have hder : HasDerivAt (fun z ↦ fs * z / (fs - 1 + z)) _ 0 :=
    ((hasDerivAt_id' _).const_mul fs).fun_div ((hasDerivAt_id' _).const_add (fs - 1)) (by positivity)
  rw [hder.deriv]
  field_simp
  ring

/-- With z = 1 − s, the spinodal conversion equals s/(fs − s). -/
theorem spinodal_conversion_in_terms_of_one_minus_inverse_threshold (s fs : ℝ) (hs : 0 < s) (hfs : 0 < fs) (hne : fs - 1 + (1 - s) ≠ 0) (hne1 : fs - s ≠ 0) :
    (1 - (1 - s)) / (fs - 1 + (1 - s)) = s / (fs - s) := by
  ring

/-- At z = 1, the derivative of the spinodal conversion with respect to z is −1/fs. -/
theorem spinodal_conversion_slope_at_unit_inverse_threshold (fs : ℝ) (hfs : 0 < fs) (hne : fs - 1 + 1 ≠ 0) :
    deriv (fun z ↦ (1 - z) / (fs - 1 + z)) 1 = (-1) / fs := by
  have hder : HasDerivAt (fun z ↦ (1 - z) / (fs - 1 + z)) _ 1 :=
    ((hasDerivAt_id' _).const_sub 1).fun_div ((hasDerivAt_id' _).const_add (fs - 1)) (by positivity)
  rw [hder.deriv]
  field_simp
  ring

/-- At the crossover value z = (fs − 1)/(2fs − 1), the relative lead over gelation is 1/2. -/
theorem lead_is_one_half_at_crossover (fs : ℝ) (hfs : 0 < fs) (hne : fs - 1 + (fs - 1) / (2 * fs - 1) ≠ 0)
    (hne1 : 2 * fs - 1 ≠ 0) :
    fs * ((fs - 1) / (2 * fs - 1)) / (fs - 1 + (fs - 1) / (2 * fs - 1)) = 1 / 2 := by
  grind

/-- At the crossover value z = (fs − 1)/(2fs − 1), the parameter z/(fs − 1) of the small-z expansion of the lead equals 1/(2fs − 1). -/
theorem small_z_expansion_parameter_at_crossover (fs : ℝ) (hfs : 0 < fs) (hne : fs - 1 ≠ 0) (hne1 : 2 * fs - 1 ≠ 0) :
    (fs - 1) / (2 * fs - 1) / (fs - 1) = 1 / (2 * fs - 1) := by
  field_simp

/-- At the crossover value z = (fs − 1)/(2fs − 1), the parameter s/fs = (1 − z)/fs of the small-s expansion of the spinodal conversion equals 1/(2fs − 1). -/
theorem small_s_expansion_parameter_at_crossover (fs : ℝ) (hfs : 0 < fs) (hne : 2 * fs - 1 ≠ 0) :
    (1 - (fs - 1) / (2 * fs - 1)) / fs = 1 / (2 * fs - 1) := by
  grind

/-- The two-term approximation [fs·z/(fs − 1)]·[1 − z/(fs − 1)] falls short of the exact lead Ds by the fraction (z/(fs − 1))². -/
theorem relative_shortfall_of_two_term_lead_approximation (z fs Ds : ℝ) (hz : 0 < z) (hfs : 0 < fs) (hne : fs - 1 + z ≠ 0) (hne1 : Ds ≠ 0)
    (hne2 : fs - 1 ≠ 0) (eDs : Ds = fs * z / (fs - 1 + z)) :
    1 - fs * z / (fs - 1) * (1 - z / (fs - 1)) / Ds = (z / (fs - 1)) ^ 2 := by
  subst eDs
  field_simp
  ring

end PorogenDemixingBeforeGelationInA
